import Mathlib

/-!
# Steam and oxygen blocking in a methanation bed

Carbon monoxide is methanated irreversibly, CO + 3 H₂ → CH₄ + H₂O, in an ideal gas at uniform temperature T and total pressure. The feed holds 3 H₂ and v H₂O per CO, and X is the fraction of CO converted.

Oxygen from steam blocks catalyst sites through the equilibrium H₂O + * ⇌ O* + H₂, where * is a free site. The reaction energy of this step divided by k_B·T is u, and s is exp(ΔS/R) times the pressure ratio p(H₂O)/p(H₂), with ΔS the molar reaction entropy. The oxygen coverage is then s·exp(−u)/(1 + s·exp(−u)). In the rate-limiting step, CO from the gas reacts on a free site, with a barrier that is linear in the reaction energy with slope a. Up to a factor independent of u, the rate is exp(−a·u)/(1 + s·exp(−u)).
-/

open Real

namespace SteamAndOxygenBlockingInA

/-- The derivative of the steam mole fraction (v + X)/(4 + v − 2X) with respect to the conversion X is (4 + 3v)/(4 + v − 2X)². -/
theorem deriv_steam_mole_fraction_wrt_conversion (v X : ℝ) (hv : 0 < v) (hX : 0 < X) (hne : 4 + v - 2 * X ≠ 0)
    (hne1 : (4 + v - 2 * X) ^ 2 ≠ 0) :
    deriv (fun X ↦ (v + X) / (4 + v - 2 * X)) X = (4 + 3 * v) / (4 + v - 2 * X) ^ 2 := by
  have hder : HasDerivAt (fun X ↦ (v + X) / (4 + v - 2 * X)) _ X :=
    ((hasDerivAt_id' _).const_add v).fun_div (((hasDerivAt_id' _).const_mul 2).const_sub (4 + v)) hne
  rw [hder.deriv]
  ring

/-- The derivative of the steam-to-hydrogen pressure ratio (v + X)/(3(1 − X)) with respect to the conversion X is (1 + v)/(3(1 − X)²). -/
theorem deriv_steam_hydrogen_ratio_wrt_conversion (v X : ℝ) (hv : 0 < v) (hX : 0 < X) (hne : 3 * (1 - X) ≠ 0) (hne1 : 3 * (1 - X) ^ 2 ≠ 0) :
    deriv (fun X ↦ (v + X) / (3 * (1 - X))) X = (1 + v) / (3 * (1 - X) ^ 2) := by
  have hder : HasDerivAt (fun X ↦ (v + X) / (3 * (1 - X))) _ X :=
    ((hasDerivAt_id' _).const_add v).fun_div (((hasDerivAt_id' _).const_sub 1).const_mul 3) hne
  rw [hder.deriv]
  field_simp
  ring

/-- At fixed s, the derivative of the logarithm of the rate with respect to the scaled reaction energy u equals the oxygen coverage minus the barrier slope a. -/
theorem deriv_log_rate_eq_coverage_sub_slope (u a s : ℝ) (ha : 0 < a) (hs : 0 < s) :
    deriv (fun u ↦ log (exp ((-a) * u) / (1 + s * exp (-u)))) u = s * exp (-u) / (1 + s * exp (-u)) - a := by
  have hder : HasDerivAt (fun u ↦ log (exp ((-a) * u) / (1 + s * exp (-u)))) _ u :=
    (((hasDerivAt_id' _).const_mul (-a)).exp.fun_div (((hasDerivAt_id' _).fun_neg.exp.const_mul s).const_add 1) (by positivity)).log (by positivity)
  rw [hder.deriv]
  field_simp
  ring

end SteamAndOxygenBlockingInA
